import Mathlib

/-!
# Meandering of a growing one-sided step: linear stability and Kuramoto–Sivashinsky coefficients

A monolayer step grows by capturing adatoms only from the terrace in front (distance x). Adatoms are deposited uniformly, diffuse quasi-statically and desorb; the step obeys the Gibbs–Thomson condition.

Om is the area per atom, Ds the diffusion coefficient, xs the diffusion length, ce the equilibrium density, Gs the capillary length, Lw the terrace width, Dl = flux × desorption time − ce, Dcs its value at the instability threshold, and ep = Dl/Dcs − 1. A meander z = a1·cos(kk·y), with y along the step, has Lam = √(1+kk²·xs²); vs is the straight-step velocity at threshold.

Near threshold, z obeys the Kuramoto–Sivashinsky equation ∂z/∂t = −ν·∂²z/∂y² − K·∂⁴z/∂y⁴ + (v/2)(∂z/∂y)², where ν is nus or nn, K is Ks or Kk, and v is vs or vv. Bs and w2 are the second harmonic's amplitude and linear growth rate.
-/

open Real

namespace MeanderingOfAGrowingOneSided

/-- For the density profile ce + Dl − Dl·exp(−x/xs) in front of a straight step, the step velocity, Om·Ds times the density gradient at x = 0, equals Om·Ds·Dl/xs. -/
theorem straight_step_velocity (Om Ds ce xs Dl : ℝ) (hOm : 0 < Om) (hDs : 0 < Ds) (hce : 0 < ce) (hxs : 0 < xs)
    (hDl : 0 < Dl) :
    Om * Ds * deriv (fun x ↦ ce + Dl - Dl * exp ((-x) / xs)) 0 = Om * Ds * Dl / xs := by
  have hder : HasDerivAt (fun x ↦ ce + Dl - Dl * exp ((-x) / xs)) _ 0 :=
    (((hasDerivAt_id' _).fun_neg.div_const xs).exp.const_mul Dl).const_sub (ce + Dl)
  rw [hder.deriv]
  simp
  ring

/-- Add the perturbation a1·(ce·Gs·kk² − Dl/xs)·exp(−Lam·x/xs)·cos(kk·y) to the straight-step profile and evaluate the sum at the displaced step x = a1·cos(kk·y). Its derivative with respect to a1 at a1 = 0 is ce·Gs·kk²·cos(kk·y), the first-order Gibbs–Thomson shift per unit amplitude. -/
theorem perturbed_density_meets_gibbs_thomson_to_first_order (y kk ce Gs xs Dl : ℝ) (hy : 0 < y) (hkk : 0 < kk) (hce : 0 < ce) (hGs : 0 < Gs)
    (hxs : 0 < xs) (hDl : 0 < Dl) :
    deriv (fun a1 ↦ ce + Dl - Dl * exp ((-(a1 * cos (kk * y))) / xs) + a1 * (ce * Gs * kk ^ 2 - Dl / xs) * exp ((-√(1 + kk ^ 2 * xs ^ 2)) * (a1 * cos (kk * y)) / xs) * cos (kk * y)) 0 = ce * Gs * kk ^ 2 * cos (kk * y) := by
  have hder : HasDerivAt (fun a1 ↦ ce + Dl - Dl * exp ((-(a1 * cos (kk * y))) / xs) + a1 * (ce * Gs * kk ^ 2 - Dl / xs) * exp ((-√(1 + kk ^ 2 * xs ^ 2)) * (a1 * cos (kk * y)) / xs) * cos (kk * y)) _ 0 :=
    (((((hasDerivAt_id' _).mul_const (cos (kk * y))).fun_neg.div_const xs).exp.const_mul Dl).const_sub (ce + Dl)).fun_add ((((hasDerivAt_id' _).mul_const (ce * Gs * kk ^ 2 - Dl / xs)).fun_mul ((((hasDerivAt_id' _).mul_const (cos (kk * y))).const_mul (-√(1 + kk ^ 2 * xs ^ 2))).div_const xs).exp).mul_const (cos (kk * y)))
  rw [hder.deriv]
  simp
  ring

/-- At the excess density (1 + ep)·Dcs, the growth rate of a meander, written as a diffusive gain minus a line-tension loss, equals (vs/xs)·(Lam − 1)·[1 + ep − Lam·(Lam + 1)/2]. -/
theorem dispersion_relation_factorises (ep kk Om Ds ce Gs xs Dcs Lam vs : ℝ) (hep : 0 < ep) (hkk : 0 < kk) (hOm : 0 < Om)
    (hDs : 0 < Ds) (hce : 0 < ce) (hGs : 0 < Gs) (hxs : 0 < xs)
    (eDcs : Dcs = 2 * ce * Gs / xs) (eLam : Lam = √(1 + kk ^ 2 * xs ^ 2))
    (evs : vs = 2 * Om * Ds * ce * Gs / xs ^ 2) :
    Om * Ds / xs ^ 2 * ((1 + ep) * Dcs * (√(1 + kk ^ 2 * xs ^ 2) - 1) - ce * Gs / xs * kk ^ 2 * xs ^ 2 * √(1 + kk ^ 2 * xs ^ 2)) = vs / xs * (Lam - 1) * (1 + ep - Lam * (Lam + 1) / 2) := by
  subst evs eLam eDcs
  grind

/-- For ep > 0, the growth rate in units of vs/xs, evaluated at the reduced wavenumber q = kk·xs = √(2·ep/3), equals (1 + 2·ep/3)^(3/2) − 1 − ep. -/
theorem growth_rate_at_q_squared_two_thirds_ep (ep : ℝ) (hep : 0 < ep) :
    (1 + ep) * (√(1 + (√(2 * ep / 3)) ^ 2) - 1) - (√(2 * ep / 3)) ^ 2 * √(1 + (√(2 * ep / 3)) ^ 2) / 2 = (√(1 + 2 * ep / 3)) ^ 3 - 1 - ep := by
  grind

/-- The coefficient nus, which is Om·Ds/2 times the amount by which the excess density (1 + ep)·Dcs surpasses its threshold value 2·ce·Gs/xs, equals ep·vs·xs/2. -/
theorem second_derivative_coefficient_from_threshold_velocity (ep Om Ds ce Gs xs Dcs nus vs : ℝ) (hep : 0 < ep) (hOm : 0 < Om) (hDs : 0 < Ds)
    (hce : 0 < ce) (hGs : 0 < Gs) (hxs : 0 < xs) (eDcs : Dcs = 2 * ce * Gs / xs)
    (enus : nus = Om * Ds * ((1 + ep) * Dcs - 2 * ce * Gs / xs) / 2)
    (evs : vs = 2 * Om * Ds * ce * Gs / xs ^ 2) :
    nus = ep * vs * xs / 2 := by
  subst evs enus eDcs
  field_simp
  ring

/-- The coefficient Ks = (3/4)·Om·Ds·ce·Gs·xs equals 3·vs·xs³/8, where vs = 2·Om·Ds·ce·Gs/xs². -/
theorem fourth_derivative_coefficient_from_threshold_velocity (Om Ds ce Gs xs Ks vs : ℝ) (hOm : 0 < Om) (hDs : 0 < Ds) (hce : 0 < ce) (hGs : 0 < Gs)
    (hxs : 0 < xs) (eKs : Ks = 3 * Om * Ds * ce * Gs * xs / 4)
    (evs : vs = 2 * Om * Ds * ce * Gs / xs ^ 2) :
    Ks = 3 * vs * xs ^ 3 / 8 := by
  subst evs eKs
  field_simp
  ring

/-- At the marginal wavenumber k₀ = √(nn/Kk), with w2 the linear growth rate at 2k₀, the stationary second-harmonic amplitude Bs = vv·k₀²·a1²/(4·w2) equals −vv·a1²/(48·nn). -/
theorem second_harmonic_amplitude_at_marginal_wavenumber (a1 nn Kk vv w2 Bs : ℝ) (ha1 : 0 < a1) (hnn : 0 < nn) (hKk : 0 < Kk) (hvv : 0 < vv)
    (hne : 4 * w2 ≠ 0) (ew2 : w2 = nn * (2 * √(nn / Kk)) ^ 2 - Kk * (2 * √(nn / Kk)) ^ 4)
    (eBs : Bs = vv * (nn / Kk) * a1 ^ 2 / (4 * w2)) :
    Bs = (-vv) * a1 ^ 2 / (48 * nn) := by
  subst eBs ew2
  grind

/-- At k₀ = √(nn/Kk), with the second harmonic at its stationary amplitude Bs = vv·k₀²·a1²/(4·w2), the coupling term vv·k₀²·a1·Bs in the rate of change of the fundamental amplitude a1 equals −vv²·a1³/(48·Kk). -/
theorem second_harmonic_feedback_is_cubic_damping (a1 nn Kk vv w2 Bs : ℝ) (ha1 : 0 < a1) (hnn : 0 < nn) (hKk : 0 < Kk) (hvv : 0 < vv)
    (hne : 4 * w2 ≠ 0) (ew2 : w2 = nn * (2 * √(nn / Kk)) ^ 2 - Kk * (2 * √(nn / Kk)) ^ 4)
    (eBs : Bs = vv * (nn / Kk) * a1 ^ 2 / (4 * w2)) :
    vv * (nn / Kk) * a1 * Bs = (-vv ^ 2) * a1 ^ 3 / (48 * Kk) := by
  subst eBs ew2
  grind

/-- For the density profile ce + Dl − Dl·cosh((Lw − x)/xs)/cosh(Lw/xs) on a terrace of width Lw, the step velocity, Om·Ds times the density gradient at x = 0, equals (Om·Ds·Dl/xs)·tanh(Lw/xs). -/
theorem straight_step_velocity_on_finite_terrace (Lw Om Ds ce xs Dl : ℝ) (hLw : 0 < Lw) (hOm : 0 < Om) (hDs : 0 < Ds) (hce : 0 < ce)
    (hxs : 0 < xs) (hDl : 0 < Dl) :
    Om * Ds * deriv (fun x ↦ ce + Dl - Dl * cosh ((Lw - x) / xs) / cosh (Lw / xs)) 0 = Om * Ds * Dl / xs * tanh (Lw / xs) := by
  have hder : HasDerivAt (fun x ↦ ce + Dl - Dl * cosh ((Lw - x) / xs) / cosh (Lw / xs)) _ 0 :=
    (((((hasDerivAt_id' _).const_sub Lw).div_const xs).cosh.const_mul Dl).div_const (cosh (Lw / xs))).const_sub (ce + Dl)
  rw [hder.deriv]
  simp only [Real.sinh_eq, Real.cosh_eq, Real.tanh_eq_sinh_div_cosh]
  field_simp
  ring

end MeanderingOfAGrowingOneSided
